import Mathlib

/-!
# Efficiency and thermal noise of a mechanical microwave-to-optical transducer

A mechanical mode with thermal occupation n_th converts microwave signals to light. The model assumes linear, quantum-exchanging couplings, resolved sidebands, uncorrelated memoryless baths, a cold optical cavity and input line, and a resonant signal.

The microwave cavity's energy decay rate is ke = kx + ki (input line plus internal loss); gm is the mechanical energy decay rate, Ge the microwave–mechanical coupling rate. The microwave cooperativity 4Ge²/(ke·gm) is written CeS or ce; co is the optical cooperativity. Further, r = kx/ki, ci = 4Ge²/(ki·gm), η_e = kx/ke, and η_o is the optical extraction fraction.

Two results are taken as given. The conversion efficiency is η = 4η_e·η_o·ce·co/(1 + ce + co)². The thermal noise referred to the microwave input, in quanta, is N = n_th/(η_e·ce) when the microwave internal loss bath is cold; warming that bath to occupation n_th adds n_th/r.
-/

open Real

namespace EfficiencyAndThermalNoiseOfA

/-- At fixed ce, the derivative of the scaled efficiency η/(4η_e·η_o) = ce·co/(1 + ce + co)² with respect to the optical cooperativity co is ce(1 + ce − co)/(1 + ce + co)³. -/
theorem efficiency_deriv_optical_cooperativity (ce co : ℝ) (hce : 0 < ce) (hco : 0 < co) :
    deriv (fun co ↦ ce * co / (1 + ce + co) ^ 2) co = ce * (1 + ce - co) / (1 + ce + co) ^ 3 := by
  have hder : HasDerivAt (fun co ↦ ce * co / (1 + ce + co) ^ 2) _ co :=
    ((hasDerivAt_id' _).const_mul ce).fun_div (((hasDerivAt_id' _).const_add (1 + ce)).fun_pow 2) (by positivity)
  rw [hder.deriv]
  field_simp
  ring

/-- At fixed co, the derivative of the scaled efficiency η/(4η_e·η_o) with respect to the microwave cooperativity ce is co(1 + co − ce)/(1 + ce + co)³. -/
theorem efficiency_deriv_microwave_cooperativity (ce co : ℝ) (hce : 0 < ce) (hco : 0 < co) :
    deriv (fun ce ↦ ce * co / (1 + ce + co) ^ 2) ce = co * (1 + co - ce) / (1 + ce + co) ^ 3 := by
  have hder : HasDerivAt (fun ce ↦ ce * co / (1 + ce + co) ^ 2) _ ce :=
    ((hasDerivAt_id' _).mul_const co).fun_div ((((hasDerivAt_id' _).const_add 1).add_const co).fun_pow 2) (by positivity)
  rw [hder.deriv]
  field_simp
  ring

/-- With a cold microwave loss bath, the scaled noise N/n_th = 1/(η_e·CeS) equals (1 + r)²/(ci·r), where r = kx/ki and ci = 4Ge²/(ki·gm). -/
theorem cold_noise_in_terms_of_coupling_ratio (kx ki gm Ge ke CeS : ℝ) (hkx : 0 < kx) (hki : 0 < ki) (hgm : 0 < gm) (hGe : 0 < Ge)
    (eke : ke = kx + ki) (eCeS : CeS = 4 * Ge ^ 2 / (ke * gm)) :
    1 / (kx / ke * CeS) = (1 + kx / ki) ^ 2 / (4 * Ge ^ 2 / (ki * gm) * (kx / ki)) := by
  subst eCeS eke
  field_simp
  ring

/-- With a cold microwave loss bath and at fixed ci, the derivative of N/n_th = (1 + r)²/(ci·r) with respect to the coupling ratio r is (1 − 1/r²)/ci. -/
theorem cold_noise_deriv_coupling_ratio (r ci : ℝ) (hr : 0 < r) (hci : 0 < ci) :
    deriv (fun r ↦ (1 + r) ^ 2 / (ci * r)) r = (1 - 1 / r ^ 2) / ci := by
  have hder : HasDerivAt (fun r ↦ (1 + r) ^ 2 / (ci * r)) _ r :=
    (((hasDerivAt_id' _).const_add 1).fun_pow 2).fun_div ((hasDerivAt_id' _).const_mul ci) (by positivity)
  rw [hder.deriv]
  field_simp
  ring

/-- With a warm microwave loss bath and at fixed ci, the derivative of N/n_th = (1 + r)²/(ci·r) + 1/r with respect to the coupling ratio r is (1 − (1 + ci)/r²)/ci. -/
theorem warm_noise_deriv_coupling_ratio (r ci : ℝ) (hr : 0 < r) (hci : 0 < ci) :
    deriv (fun r ↦ (1 + r) ^ 2 / (ci * r) + 1 / r) r = (1 - (1 + ci) / r ^ 2) / ci := by
  have hder : HasDerivAt (fun r ↦ (1 + r) ^ 2 / (ci * r) + 1 / r) _ r :=
    ((((hasDerivAt_id' _).const_add 1).fun_pow 2).fun_div ((hasDerivAt_id' _).const_mul ci) (by positivity)).fun_add ((hasDerivAt_const _ 1).fun_div (hasDerivAt_id' _) (by positivity))
  rw [hder.deriv]
  field_simp
  ring

/-- With a warm microwave loss bath, N/n_th takes the value 2/(√(1 + ci) − 1) at the coupling ratio r = √(1 + ci). -/
theorem warm_noise_at_stationary_coupling_ratio (ci : ℝ) (hci : 0 < ci) (hne : √(1 + ci) - 1 ≠ 0) :
    (1 + √(1 + ci)) ^ 2 / (ci * √(1 + ci)) + 1 / √(1 + ci) = 2 / (√(1 + ci) - 1) := by
  grind

end EfficiencyAndThermalNoiseOfA
